import Mathlib

/-!
# Filling of an annular trench by a liquid polymer over trapped gas

A liquid polymer seals an annular trench with vertical walls and a closed floor, and wets the walls. The trapped gas is ideal, stays at constant temperature, and neither dissolves nor escapes. Gravity is neglected, and the polymer at rest has the pressure of the chamber.

The gas fills the whole trench at the sealing pressure p. The chamber stays at p, or is brought to the pressure b after sealing. The width of the gap between the walls is w, the surface tension of the polymer is G, and its contact angle, measured through the liquid, is t. The capillary pressure K = 2 G cos t / w is the gas pressure minus the polymer pressure at a meniscus at rest. The filled fraction s is the mean filled depth divided by the trench depth.
-/

open Real

namespace FillingOfAnAnnularTrenchBy

/-- With the chamber held at the sealing pressure, the derivative of the free energy per trench volume, −p ln(1 − s) − (p + K) s, with respect to the filled fraction s is p/(1 − s) − (p + K). -/
theorem deriv_free_energy_wrt_filled_fraction (p K s : ℝ) (hp : 0 < p) (hK : 0 < K) (hs : 0 < s) (hne : 1 - s ≠ 0) :
    deriv (fun s ↦ (-p) * log (1 - s) - (p + K) * s) s = p / (1 - s) - (p + K) := by
  have hder : HasDerivAt (fun s ↦ (-p) * log (1 - s) - (p + K) * s) _ s :=
    ((((hasDerivAt_id' _).const_sub 1).log hne).const_mul (-p)).fun_sub ((hasDerivAt_id' _).const_mul (p + K))
  rw [hder.deriv]
  ring

/-- The filled fraction at rest with the chamber at the sealing pressure, K/(p + K) with K = 2 G cos t / w, equals 1/(1 + p w/(2 G cos t)). -/
theorem filled_fraction_eq_in_terms_of_pressure_times_gap (w G t p : ℝ) (hw : 0 < w) (hG : 0 < G) (ht : 0 < t) (hp : 0 < p)
    (hne : p + 2 * G * cos t / w ≠ 0) (hne1 : 1 + p * w / (2 * G * cos t) ≠ 0)
    (hne2 : 2 * G * cos t ≠ 0) :
    2 * G * cos t / w / (p + 2 * G * cos t / w) = 1 / (1 + p * w / (2 * G * cos t)) := by
  grind

/-- The derivative of the filled fraction at rest, 1 − p/(b + K), with respect to the chamber pressure b is p/(b + K)², at fixed sealing pressure and capillary pressure. -/
theorem deriv_filled_fraction_wrt_chamber_pressure (p K b : ℝ) (hp : 0 < p) (hK : 0 < K) (hb : 0 < b) :
    deriv (fun b ↦ 1 - p / (b + K)) b = p / (b + K) ^ 2 := by
  have hder : HasDerivAt (fun b ↦ 1 - p / (b + K)) _ b :=
    ((hasDerivAt_const _ p).fun_div ((hasDerivAt_id' _).add_const K) (by positivity)).const_sub 1
  rw [hder.deriv]
  ring

end FillingOfAnAnnularTrenchBy
